import Mathlib

/-!
# Radical flux in a spherical undercut cavity: flux denominator and lost fraction

Fluorine atoms enter a spherical cavity in tungsten diffusely, with uniform flux J₀, through a flat circular aperture in a mask of zero thickness. The state is steady, the wall is fixed, atoms fly straight without collisions, and escaping atoms do not return. An atom striking the wall is lost with constant probability Ss and is otherwise re-emitted diffusely. The symbol fs is the fraction of the sphere's area cut off by the mask plane; it equals the ratio of aperture area to wall area.

Both the exchange integral equation and a particle balance lead to the uniform wall flux F = J₀·fs/(fs + Ss(1 − fs)). The fraction of entering atoms lost on the wall is η = Ss/(fs + Ss(1 − fs)). The theorems give the algebraic step to this denominator in each route and the derivative of η with respect to Ss.
-/

open Real

namespace RadicalFluxInASphericalUndercut

/-- With q = (1 − Ss)(1 − fs), the probability that an atom survives an impact and strikes the wall again, 1 − q equals the flux denominator fs + Ss(1 − fs). -/
theorem one_sub_repeat_impact_probability_eq_flux_denominator (fs Ss : ℝ) (hfs : 0 < fs) (hSs : 0 < Ss) :
    1 - (1 - Ss) * (1 - fs) = fs + Ss * (1 - fs) := by
  ring

/-- The sum of the wall-loss term Ss and the escape term (1 − Ss)·fs, which multiplies F in the particle balance per unit wall area, equals the flux denominator fs + Ss(1 − fs). -/
theorem wall_loss_plus_escape_eq_flux_denominator (fs Ss : ℝ) (hfs : 0 < fs) (hSs : 0 < Ss) :
    Ss + (1 - Ss) * fs = fs + Ss * (1 - fs) := by
  ring

/-- For positive fs and Ss and a nonzero denominator, the derivative of the lost fraction η = Ss/(fs + Ss(1 − fs)) with respect to the loss probability Ss, at fixed fs, is fs/(fs + Ss(1 − fs))². -/
theorem deriv_lost_fraction_wrt_loss_probability (fs Ss : ℝ) (hfs : 0 < fs) (hSs : 0 < Ss) (hne : fs + Ss * (1 - fs) ≠ 0)
    (hne1 : (fs + Ss * (1 - fs)) ^ 2 ≠ 0) :
    deriv (fun Ss ↦ Ss / (fs + Ss * (1 - fs))) Ss = fs / (fs + Ss * (1 - fs)) ^ 2 := by
  have hder : HasDerivAt (fun Ss ↦ Ss / (fs + Ss * (1 - fs))) _ Ss :=
    (hasDerivAt_id' _).fun_div (((hasDerivAt_id' _).mul_const (1 - fs)).const_add fs) hne
  rw [hder.deriv]
  ring

end RadicalFluxInASphericalUndercut
